import Mathlib

/-!
# Annihilation of threading dislocation arms and plastic strain in a strained layer

Threading dislocation arms glide at a common speed vs through a compressed, linearly elastic (001) diamond-cubic layer of thickness hs, misfit fs and biaxial modulus Ms. They lay down misfit dislocation of length Lam per unit area and energy Es per unit length. The misfit-relieving plastic strain is es = bs·Lam/2, where bs is the Burgers vector's edge component in the interface. Dilute, uncorrelated arms with opposite Burgers vectors annihilate at a constant capture radius rs.

The number of arms per unit area N (ns in the theorems, initially n0) and the strain are taken to obey dN/dt = −ks·rs·vs·N² and d(es)/dt = N·vs·bs/2. The geometric factor ks is (2+√2)/8 in this model. Without sources, a density N falls to N/(1 + ks·rs·N·L) over a glide distance L. Where present, a source of arms adds Js to dN/dt. The theorems treat all variables as positive reals.
-/

open Real

namespace AnnihilationOfThreadingDislocationArmsAnd

/-- For the arm density N = n0·exp(−2·ks·rs·es/bs), the derivative of N with respect to the plastic strain es, multiplied by the strain rate N·vs·bs/2, equals the annihilation term −ks·rs·vs·N². -/
theorem exponential_density_satisfies_annihilation_law (ks rs bs n0 es vs : ℝ) (hks : 0 < ks) (hrs : 0 < rs) (hbs : 0 < bs) (hn0 : 0 < n0)
    (hes : 0 < es) (hvs : 0 < vs) :
    deriv (fun es ↦ n0 * exp ((-2) * ks * rs * es / bs)) es * (n0 * exp ((-2) * ks * rs * es / bs) * vs * bs / 2) = (-ks) * rs * vs * (n0 * exp ((-2) * ks * rs * es / bs)) ^ 2 := by
  have hder : HasDerivAt (fun es ↦ n0 * exp ((-2) * ks * rs * es / bs)) _ es :=
    (((hasDerivAt_id' _).const_mul ((-2) * ks * rs)).div_const bs).exp.const_mul n0
  rw [hder.deriv]
  field_simp

/-- Starting from the arm density ns, the density ns/(1 + ks·rs·ns·L) after the glide distance L = 1/(ks·rs·ns) equals ns/2. -/
theorem glide_distance_that_halves_density (ks rs ns : ℝ) (hks : 0 < ks) (hrs : 0 < rs) (hns : 0 < ns) :
    ns / (1 + ks * rs * ns * (1 / (ks * rs * ns))) = ns / 2 := by
  field_simp
  ring

/-- The chain-rule rate of change of ns·exp(2·ks·rs·es/bs), formed with the density rate Js − ks·rs·vs·ns² and the strain rate ns·vs·bs/2, equals Js·exp(2·ks·rs·es/bs). The terms containing the glide speed cancel. -/
theorem rate_of_strain_weighted_density_with_source (ks rs bs ns es vs Js : ℝ) (hks : 0 < ks) (hrs : 0 < rs) (hbs : 0 < bs) (hns : 0 < ns)
    (hes : 0 < es) (hvs : 0 < vs) (hJs : 0 < Js) :
    deriv (fun ns ↦ ns * exp (2 * ks * rs * es / bs)) ns * (Js - ks * rs * vs * ns ^ 2) + deriv (fun es ↦ ns * exp (2 * ks * rs * es / bs)) es * ns * vs * bs / 2 = Js * exp (2 * ks * rs * es / bs) := by
  have hder1 : HasDerivAt (fun ns ↦ ns * exp (2 * ks * rs * es / bs)) _ ns :=
    (hasDerivAt_id' _).mul_const (exp (2 * ks * rs * es / bs))
  have hder2 : HasDerivAt (fun es ↦ ns * exp (2 * ks * rs * es / bs)) _ es :=
    (((hasDerivAt_id' _).const_mul (2 * ks * rs)).div_const bs).exp.const_mul ns
  rw [hder1.deriv, hder2.deriv]
  field_simp
  ring

/-- The net force on an arm, defined as minus the derivative of the energy per unit area Ms·hs·(fs − bs·Lam/2)² + Es·Lam with respect to Lam, equals Ms·hs·bs times the difference between the limiting strain fs − Es/(Ms·hs·bs) and the plastic strain bs·Lam/2. -/
theorem net_force_on_arm_from_layer_energy (bs Ms hs fs Es Lam : ℝ) (hbs : 0 < bs) (hMs : 0 < Ms) (hhs : 0 < hs) (hfs : 0 < fs)
    (hEs : 0 < Es) (hLam : 0 < Lam) :
    -deriv (fun Lam ↦ Ms * hs * (fs - bs * Lam / 2) ^ 2 + Es * Lam) Lam = Ms * hs * bs * (fs - Es / (Ms * hs * bs) - bs * Lam / 2) := by
  have hder : HasDerivAt (fun Lam ↦ Ms * hs * (fs - bs * Lam / 2) ^ 2 + Es * Lam) _ Lam :=
    ((((((hasDerivAt_id' _).const_mul bs).div_const 2).const_sub fs).fun_pow 2).const_mul (Ms * hs)).fun_add ((hasDerivAt_id' _).const_mul Es)
  rw [hder.deriv]
  field_simp
  ring

end AnnihilationOfThreadingDislocationArmsAnd
